import Mathlib

/-!
# Elastic growth of a liquid-filled spherical cavity in a metal sphere

A metal sphere of outer radius b has a concentric spherical cavity of radius a, filled with liquid. The liquid pressure rises by P while the outer pressure stays fixed. The metal is homogeneous, isotropic and linearly elastic, with small strains. Its Lamé constants are lam and Gs (the shear modulus), and its bulk modulus is Kb = lam + 2·Gs/3.

At distance r from the centre, the radial displacement due to P is u = cA·r + cB/r², positive outward. The radial strain is er = du/dr, the hoop strain is et = u/r, and sr is the change in radial stress, positive in tension. Ash and Bsh are the values of cA and cB for this sphere under the pressure rise P, and f = a³/b³.
-/

open Real

namespace ElasticGrowthOfALiquidFilled

/-- For the displacement u = cA·r + cB/r², Hooke's law gives the radial stress change sr = 3·Kb·cA − 4·Gs·cB/r³. -/
theorem radial_stress_change_from_displacement (r Gs lam cA cB Kb er u et sr : ℝ) (hr : 0 < r) (hGs : 0 < Gs) (hlam : 0 < lam)
    (hcA : 0 < cA) (hcB : 0 < cB) (eKb : Kb = lam + 2 * Gs / 3)
    (eer : er = deriv (fun r ↦ cA * r + cB / r ^ 2) r) (eu : u = cA * r + cB / r ^ 2)
    (eet : et = u / r) (esr : sr = lam * (er + 2 * et) + 2 * Gs * er) :
    sr = 3 * Kb * cA - 4 * Gs * cB / r ^ 3 := by
  subst esr eet eu eer eKb
  have hder : HasDerivAt (fun r ↦ cA * r + cB / r ^ 2) _ r :=
    ((hasDerivAt_id' _).const_mul cA).fun_add ((hasDerivAt_const _ cB).fun_div ((hasDerivAt_id' _).fun_pow 2) (by positivity))
  rw [hder.deriv]
  field_simp
  ring

/-- With the coefficients Ash and Bsh, the two terms of the radial stress change cancel at the outer surface r = b. -/
theorem coefficients_satisfy_zero_radial_stress_change_at_outer_surface (a b P Gs lam Kb f Ash Bsh : ℝ) (ha : 0 < a) (hb : 0 < b) (hP : 0 < P) (hGs : 0 < Gs)
    (hlam : 0 < lam) (hne : 3 * Kb * (1 - f) ≠ 0) (hne1 : 4 * Gs * (1 - f) ≠ 0)
    (eKb : Kb = lam + 2 * Gs / 3) (ef : f = a ^ 3 / b ^ 3)
    (eAsh : Ash = P * f / (3 * Kb * (1 - f))) (eBsh : Bsh = P * a ^ 3 / (4 * Gs * (1 - f))) :
    3 * Kb * Ash = 4 * Gs * Bsh / b ^ 3 := by
  subst eBsh eAsh ef eKb
  field_simp

/-- Three times the relative growth of the cavity radius, which is the relative growth of the cavity volume to first order, equals P·(3/(4·Gs) + f/Kb)/(1 − f). -/
theorem first_order_relative_cavity_volume_growth (a b P Gs lam Kb f Ash Bsh : ℝ) (ha : 0 < a) (hb : 0 < b) (hP : 0 < P) (hGs : 0 < Gs)
    (hlam : 0 < lam) (hne : 3 * Kb * (1 - f) ≠ 0) (hne1 : 4 * Gs * (1 - f) ≠ 0)
    (hne2 : 1 - f ≠ 0) (eKb : Kb = lam + 2 * Gs / 3) (ef : f = a ^ 3 / b ^ 3)
    (eAsh : Ash = P * f / (3 * Kb * (1 - f))) (eBsh : Bsh = P * a ^ 3 / (4 * Gs * (1 - f))) :
    3 * (Ash + Bsh / a ^ 3) = P * (3 / (4 * Gs) + f / Kb) / (1 - f) := by
  subst eBsh eAsh ef eKb
  field_simp
  ring

end ElasticGrowthOfALiquidFilled
